import Mathlib

/-!
# Wavenumber and phase of the free-rotor function in the photodissociation of a triatomic molecule

A triatomic molecule absorbs light and breaks into an atom and a rigid diatomic rotor, with zero total angular momentum, sudden excitation and no torque afterwards. The rotational distribution is then the squared projection of the parent's bending function on the free-rotor functions Θ.

In the theorems, x is the Jacobi angle in radians, between the rotor axis and the line from the rotor's centre of mass to the departing atom; physically it lies between 0 and π. The symbol n is the rotor's rotational quantum number, treated as a real number.

The rotor function obeys Θ″ + q²Θ = 0, where primes denote derivatives with respect to x and q² = (n + 1/2)² + 1/(4 sin² x) is the squared local wavenumber. For (2n + 1) sin x ≫ 1, Θ is approximately proportional to cos[(n + 1/2)(x − π/2) + nπ/2], its phase fixed by parity about x = π/2.
-/

open Real

namespace WavenumberAndPhaseOfTheFree

/-- For x > 0 with sin x ≠ 0, the angle-dependent term 1/(4 sin² x) of the squared local wavenumber has derivative −cos x/(2 sin³ x) with respect to the Jacobi angle x. -/
theorem deriv_angular_term_of_squared_wavenumber (x : ℝ) (hx : 0 < x) (hne : 4 * (sin x) ^ 2 ≠ 0) (hne1 : 2 * (sin x) ^ 3 ≠ 0) :
    deriv (fun x ↦ 1 / (4 * (sin x) ^ 2)) x = (-cos x) / (2 * (sin x) ^ 3) := by
  have hder : HasDerivAt (fun x ↦ 1 / (4 * (sin x) ^ 2)) _ x :=
    (hasDerivAt_const _ 1).fun_div (((hasDerivAt_id' _).sin.fun_pow 2).const_mul 4) hne
  rw [hder.deriv]
  grind

/-- For x > 0, the cosine cos[(n + 1/2)(x − π/2) + nπ/2] in the large-n form of the rotor function equals cos[(n + 1/2)x − π/4]. -/
theorem rotor_cosine_has_phase_neg_pi_div_four (x n : ℝ) (hx : 0 < x) :
    cos ((n + 1 / 2) * (x - π / 2) + n * π / 2) = cos ((n + 1 / 2) * x - π / 4) := by
  ring

end WavenumberAndPhaseOfTheFree
